import Mathlib

/-!
# Worst-case oxide loss in a nonuniform nitride etch

A nitride film on oxide has a thickness between T(1 − p) and T(1 + p) and is etched at a local rate between R(1 − q) and R(1 + q), constant in time. Exposed oxide is etched at the uniform rate R/S. After the last site has cleared, the etch continues for a further fraction w of that site's clearing time. Gs is the upper bound on the oxide loss, divided by T/S: Gs = (1 + w)(1 + p)/(1 − q) − (1 − p)/(1 + q).

In the correlated case, one variable s sets both the local thickness T(1 + p·s) and the local nitride rate R(1 + q·s). The clearing time of a site is its thickness divided by its rate, and is given in units of T/R.
-/

open Real

namespace WorstCaseOxideLossInA

/-- The scaled loss bound Gs is the sum of a clearing-time spread term, 2(p + q)/(1 − q²), and an overetch term, w(1 + p)/(1 − q). -/
theorem loss_bound_eq_spread_add_overetch (p q w Gs : ℝ) (hp : 0 < p) (hq : 0 < q) (hw : 0 < w) (hne : 1 - q ≠ 0)
    (hne1 : 1 - q ^ 2 ≠ 0) (eGs : Gs = (1 + w) * (1 + p) / (1 - q) - (1 - p) / (1 + q)) :
    Gs = 2 * (p + q) / (1 - q ^ 2) + w * (1 + p) / (1 - q) := by
  subst eGs
  field_simp
  ring

/-- The scaled loss bound Gs minus its linear estimate 2(p + q) + w equals 2(p + q)q²/(1 − q²) + w(p + q)/(1 − q). -/
theorem loss_bound_sub_linear_estimate (p q w Gs : ℝ) (hp : 0 < p) (hq : 0 < q) (hw : 0 < w) (hne : 1 - q ≠ 0)
    (hne1 : 1 - q ^ 2 ≠ 0) (eGs : Gs = (1 + w) * (1 + p) / (1 - q) - (1 - p) / (1 + q)) :
    Gs - 2 * (p + q) - w = 2 * (p + q) * q ^ 2 / (1 - q ^ 2) + w * (p + q) / (1 - q) := by
  subst eGs
  field_simp
  ring

/-- In the correlated case, for positive s, the derivative of the clearing time (in units of T/R) with respect to s is (p − q)/(1 + q·s)². -/
theorem deriv_correlated_clearing_time_of_pos (p q s : ℝ) (hp : 0 < p) (hq : 0 < q) (hs : 0 < s) :
    deriv (fun s ↦ (1 + p * s) / (1 + q * s)) s = (p - q) / (1 + q * s) ^ 2 := by
  have hder : HasDerivAt (fun s ↦ (1 + p * s) / (1 + q * s)) _ s :=
    (((hasDerivAt_id' _).const_mul p).const_add 1).fun_div (((hasDerivAt_id' _).const_mul q).const_add 1) (by positivity)
  rw [hder.deriv]
  ring

/-- In the correlated case, the clearing time at s = 1 minus that at s = −1 is 2(p − q)/(1 − q²), in units of T/R. -/
theorem correlated_clearing_time_difference (p q : ℝ) (hp : 0 < p) (hq : 0 < q) (hne : 1 - q ≠ 0) (hne1 : 1 - q ^ 2 ≠ 0) :
    (1 + p) / (1 + q) - (1 - p) / (1 - q) = 2 * (p - q) / (1 - q ^ 2) := by
  field_simp
  ring

/-- The derivative of the scaled loss bound with respect to the relative half-width q of the rate range, at fixed p and w, is (1 + w)(1 + p)/(1 − q)² + (1 − p)/(1 + q)². -/
theorem deriv_loss_bound_rate_half_width (p q w : ℝ) (hp : 0 < p) (hq : 0 < q) (hw : 0 < w) (hne : 1 - q ≠ 0)
    (hne1 : (1 - q) ^ 2 ≠ 0) :
    deriv (fun q ↦ (1 + w) * (1 + p) / (1 - q) - (1 - p) / (1 + q)) q = (1 + w) * (1 + p) / (1 - q) ^ 2 + (1 - p) / (1 + q) ^ 2 := by
  have hder : HasDerivAt (fun q ↦ (1 + w) * (1 + p) / (1 - q) - (1 - p) / (1 + q)) _ q :=
    ((hasDerivAt_const _ ((1 + w) * (1 + p))).fun_div ((hasDerivAt_id' _).const_sub 1) hne).fun_sub ((hasDerivAt_const _ (1 - p)).fun_div ((hasDerivAt_id' _).const_add 1) (by positivity))
  rw [hder.deriv]
  ring

end WorstCaseOxideLossInA
